import Mathlib

/-!
# Areal density of three-dimensional DRAM with a staircase

A stack of n wordline layers fills an active block of length L with memory cells, each of plan footprint a. Every layer also has a contact landing of length p outside the block. The landings follow one another without gaps on one side and form a cell-free staircase of length n·p, as wide as the block. All areas are measured in plan view, and a, p and L do not depend on n. The areal density Dn is the number of cells divided by the area of block and staircase together, Dn = n / (a·(1 + n·p/L)). Its limit for large n is L/(a·p). The layer count n is treated as a positive real number. The symbol f is a fraction of the limiting density, and d is a prescribed areal density.
-/

open Real

namespace ArealDensityOfThreeDimensionalDram

/-- Going from n to n + 1 layers changes the areal density by 1 / (a·(1 + n·p/L)·(1 + (n + 1)·p/L)). -/
theorem density_gain_from_one_added_layer (n a p L Dn : ℝ) (hn : 0 < n) (ha : 0 < a) (hp : 0 < p) (hL : 0 < L)
    (eDn : Dn = n / (a * (1 + n * p / L))) :
    (n + 1) / (a * (1 + (n + 1) * p / L)) - Dn = 1 / (a * (1 + n * p / L) * (1 + (n + 1) * p / L)) := by
  subst eDn
  field_simp
  ring

/-- The derivative of the areal density with respect to the layer count n is 1 / (a·(1 + n·p/L)²). -/
theorem deriv_density_wrt_layer_count (n a p L : ℝ) (hn : 0 < n) (ha : 0 < a) (hp : 0 < p) (hL : 0 < L) :
    deriv (fun n ↦ n / (a * (1 + n * p / L))) n = 1 / (a * (1 + n * p / L) ^ 2) := by
  have hder : HasDerivAt (fun n ↦ n / (a * (1 + n * p / L))) _ n :=
    (hasDerivAt_id' _).fun_div (((((hasDerivAt_id' _).mul_const p).div_const L).const_add 1).const_mul a) (by positivity)
  rw [hder.deriv]
  field_simp
  ring

/-- The areal density of n layers differs from the limiting density L/(a·p) by that limiting density divided by 1 + n·p/L. -/
theorem density_gap_to_limit (n a p L Dn : ℝ) (hn : 0 < n) (ha : 0 < a) (hp : 0 < p) (hL : 0 < L)
    (eDn : Dn = n / (a * (1 + n * p / L))) :
    L / (a * p) - Dn = L / (a * p) / (1 + n * p / L) := by
  subst eDn
  field_simp
  ring

/-- With L·f/(p·(1 − f)) layers, the areal density is the fraction f of the limiting density L/(a·p). -/
theorem density_at_layer_count_for_fraction_of_limit (a p L f : ℝ) (ha : 0 < a) (hp : 0 < p) (hL : 0 < L) (hf : 0 < f)
    (hne : a * (1 + L * f / (p * (1 - f)) * p / L) ≠ 0) (hne1 : p * (1 - f) ≠ 0) :
    L * f / (p * (1 - f)) / (a * (1 + L * f / (p * (1 - f)) * p / L)) = f * L / (a * p) := by
  grind

/-- The plan area per cell is the sum of a/n, the cell's share of the active block, and a·p/L, its share of the landings. -/
theorem area_per_cell_eq_block_share_add_landing_share (n a p L Dn : ℝ) (hn : 0 < n) (ha : 0 < a) (hp : 0 < p) (hL : 0 < L)
    (eDn : Dn = n / (a * (1 + n * p / L))) :
    1 / Dn = a / n + a * p / L := by
  subst eDn
  field_simp

/-- Doubling the number of layers from n to 2·n multiplies the areal density by 1 + 1/(1 + 2·n·p/L). -/
theorem density_ratio_on_doubling_layers (n a p L Dn : ℝ) (hn : 0 < n) (ha : 0 < a) (hp : 0 < p) (hL : 0 < L)
    (eDn : Dn = n / (a * (1 + n * p / L))) :
    2 * n / (a * (1 + 2 * n * p / L)) / Dn = 1 + 1 / (1 + 2 * n * p / L) := by
  subst eDn
  field_simp
  ring

/-- The logarithmic derivative of the areal density with respect to the layer count, (n/Dn)·∂Dn/∂n, is 1/(1 + n·p/L). -/
theorem log_sensitivity_of_density_to_layer_count (n a p L Dn : ℝ) (hn : 0 < n) (ha : 0 < a) (hp : 0 < p) (hL : 0 < L)
    (eDn : Dn = n / (a * (1 + n * p / L))) :
    n * deriv (fun n ↦ n / (a * (1 + n * p / L))) n / Dn = 1 / (1 + n * p / L) := by
  subst eDn
  have hder : HasDerivAt (fun n ↦ n / (a * (1 + n * p / L))) _ n :=
    (hasDerivAt_id' _).fun_div (((((hasDerivAt_id' _).mul_const p).div_const L).const_add 1).const_mul a) (by positivity)
  rw [hder.deriv]
  field_simp
  ring

/-- The logarithmic derivative of the areal density with respect to the block length, (L/Dn)·∂Dn/∂L, is (n·p/L)/(1 + n·p/L). -/
theorem log_sensitivity_of_density_to_block_length (n a p L Dn : ℝ) (hn : 0 < n) (ha : 0 < a) (hp : 0 < p) (hL : 0 < L)
    (eDn : Dn = n / (a * (1 + n * p / L))) :
    L * deriv (fun L ↦ n / (a * (1 + n * p / L))) L / Dn = n * p / L / (1 + n * p / L) := by
  subst eDn
  have hder : HasDerivAt (fun L ↦ n / (a * (1 + n * p / L))) _ L :=
    (hasDerivAt_const _ n).fun_div ((((hasDerivAt_const _ (n * p)).fun_div (hasDerivAt_id' _) (by positivity)).const_add 1).const_mul a) (by positivity)
  rw [hder.deriv]
  field_simp
  ring

/-- The logarithmic derivative of the areal density with respect to the landing length, (p/Dn)·∂Dn/∂p, is −(n·p/L)/(1 + n·p/L). -/
theorem log_sensitivity_of_density_to_landing_length (n a p L Dn : ℝ) (hn : 0 < n) (ha : 0 < a) (hp : 0 < p) (hL : 0 < L)
    (eDn : Dn = n / (a * (1 + n * p / L))) :
    p * deriv (fun p ↦ n / (a * (1 + n * p / L))) p / Dn = (-(n * p / L)) / (1 + n * p / L) := by
  subst eDn
  have hder : HasDerivAt (fun p ↦ n / (a * (1 + n * p / L))) _ p :=
    (hasDerivAt_const _ n).fun_div (((((hasDerivAt_id' _).const_mul n).div_const L).const_add 1).const_mul a) (by positivity)
  rw [hder.deriv]
  field_simp
  ring

/-- The logarithmic derivative of the areal density with respect to the cell footprint, (a/Dn)·∂Dn/∂a, is −1. -/
theorem log_sensitivity_of_density_to_cell_footprint (n a p L Dn : ℝ) (hn : 0 < n) (ha : 0 < a) (hp : 0 < p) (hL : 0 < L)
    (eDn : Dn = n / (a * (1 + n * p / L))) :
    a * deriv (fun a ↦ n / (a * (1 + n * p / L))) a / Dn = -1 := by
  subst eDn
  have hder : HasDerivAt (fun a ↦ n / (a * (1 + n * p / L))) _ a :=
    (hasDerivAt_const _ n).fun_div ((hasDerivAt_id' _).mul_const (1 + n * p / L)) (by positivity)
  rw [hder.deriv]
  field_simp
  ring

/-- A block of length a·d·n·p/(n − a·d) gives a stack of n layers the prescribed areal density d. -/
theorem block_length_yields_prescribed_density (n a p d : ℝ) (hn : 0 < n) (ha : 0 < a) (hp : 0 < p) (hd : 0 < d)
    (hne : a * (1 + n * p / (a * d * n * p / (n - a * d))) ≠ 0)
    (hne1 : a * d * n * p / (n - a * d) ≠ 0) (hne2 : n - a * d ≠ 0) :
    n / (a * (1 + n * p / (a * d * n * p / (n - a * d)))) = d := by
  grind

end ArealDensityOfThreeDimensionalDram
